import Mathlib

/-!
# Mean time to failure of a processor with alternating compute and idle phases

A processor in a steady neutron beam alternates between compute phases of duration a and idle phases of duration b. Upsets form a Poisson process with constant rate k. Every upset during compute causes a failure at once; upsets during idle leave no trace. The mean time to failure is then 1/k + b/(exp(k a) − 1) for a start at the beginning of compute, and longer by b for a start at the beginning of idle. The averaged estimate (a + b)/(k a) uses the constant failure rate k a/(a + b) instead.

The last theorem concerns any periodic vulnerability, where x is the upset rate times the effective vulnerable time per cycle. In units of the cycle length, the mean time to failure lies between 1/(exp(x) − 1) and 1/(1 − exp(−x)).
-/

open Real

namespace MeanTimeToFailureOfA

/-- For a start in compute, the ratio of the mean time to failure to the averaged estimate equals the compute fraction of the cycle plus the idle fraction times k a/(exp(k a) − 1). -/
theorem compute_start_mttf_ratio_to_averaged_estimate (k a b : ℝ) (hk : 0 < k) (ha : 0 < a) (hb : 0 < b) (hne : exp (k * a) - 1 ≠ 0) :
    (1 / k + b / (exp (k * a) - 1)) * k * a / (a + b) = a / (a + b) + b / (a + b) * k * a / (exp (k * a) - 1) := by
  field_simp

/-- For a start in idle, the mean time to failure minus the averaged estimate, divided by that estimate, equals the idle fraction of the cycle times k a − 1 + k a/(exp(k a) − 1). -/
theorem idle_start_mttf_relative_deviation_from_averaged_estimate (k a b : ℝ) (hk : 0 < k) (ha : 0 < a) (hb : 0 < b) (hne : exp (k * a) - 1 ≠ 0) :
    (1 / k + b / (exp (k * a) - 1) + b) * k * a / (a + b) - 1 = b / (a + b) * (k * a - 1 + k * a / (exp (k * a) - 1)) := by
  field_simp
  ring

/-- The upper and lower bounds on the mean time to failure differ by exactly one cycle length. -/
theorem mttf_bounds_differ_by_one_cycle (x : ℝ) (hx : 0 < x) (hne : 1 - exp (-x) ≠ 0) (hne1 : exp x - 1 ≠ 0) :
    1 / (1 - exp (-x)) - 1 / (exp x - 1) = 1 := by
  simp only [Real.exp_add, Real.exp_sub, Real.exp_neg]
  field_simp

end MeanTimeToFailureOfA
